import Mathlib

/-!
# Bond lengths in sheared zincblende

In a zincblende crystal such as ZnS, with cubic lattice constant a, a Zn site at the origin has four S neighbours, two of them at (a/4)(1, 1, 1) and (a/4)(1, −1, −1). A homogeneous shear with strain components ε_xy = ε_yx = y/2, all others zero, moves each point x to (1 + ε)x. The ions are clamped: they keep their fractional coordinates, so the bond vectors deform in the same way. The symbol y is the dimensionless shear γ, taken positive. Before the strain, each bond has the squared length 3(a/4)².
-/

open Real

namespace BondLengthsInShearedZincblende

/-- For the bond along (1, 1, 1), the ratio of the squared length under the shear y to the unstrained squared length is 1 + 2y/3 + y²/6. -/
theorem sq_bond_length_ratio_111 (y : ℝ) (hy : 0 < y) :
    ((1 + y / 2) ^ 2 + (1 + y / 2) ^ 2 + 1) / 3 = 1 + 2 * y / 3 + y ^ 2 / 6 := by
  ring

/-- For the bond along (1, −1, −1), the ratio of the squared length under the shear y to the unstrained squared length is 1 − 2y/3 + y²/6. -/
theorem sq_bond_length_ratio_1_neg1_neg1 (y : ℝ) (hy : 0 < y) :
    ((1 - y / 2) ^ 2 + ((-1) + y / 2) ^ 2 + 1) / 3 = 1 - 2 * y / 3 + y ^ 2 / 6 := by
  ring

end BondLengthsInShearedZincblende
